import Mathlib

/-!
# Phonon-mediated electron interaction: Fröhlich's transformation and Wegner's flow

An electron band with ε(−k) = ε(k) couples with amplitude M to phonons of energy w > 0. Fröhlich's transformation and Wegner's flow remove the first-order coupling, leaving ½Σf(x,y)[X,Y], summed over vertices X, Y that change the unperturbed energy by x, y. Their respective weights are f_F(x,y) = (1/x−1/y)/2 and f_W(x,y) = (x−y)/(x²+y²). The generator −½Σt(x,y)[X,Y], with t(x,y) = (x²−y²)/(2xy(x²+y²)), connects the two results.

For electrons scattered from k, k′ to k+q, k′−q, the energy transfers are d = ε(k+q)−ε(k) and d′ = ε(k′−q)−ε(k′), with |d|, |d′| ≠ w. Absorption vertices have x = d−w, emission vertices x = d+w; under the flow, a vertex decays at rate x². The two-electron coefficient is V = |M|²[f(d−w,d′+w)+f(d′−w,d+w)]/2, written V_F or V_W according to the weight. In the pair channel (k′ = −k, opposite spins), d′ = d. The theorems take d, x, y positive.
-/

open Real

namespace PhononMediatedElectronInteractionFrHlich

/-- In the pair channel with d ≠ w, the Fröhlich coefficient V_F/|M|² = f_F(d−w, d+w) equals w/(d² − w²). -/
theorem frohlich_pair_coefficient (d w : ℝ) (hd : 0 < d) (hw : 0 < w) (hne : d - w ≠ 0) (hne1 : d ^ 2 - w ^ 2 ≠ 0) :
    (1 / (d - w) - 1 / (d + w)) / 2 = w / (d ^ 2 - w ^ 2) := by
  field_simp
  ring

/-- In the pair channel, the Wegner coefficient V_W/|M|² = f_W(d−w, d+w) equals −w/(d² + w²). -/
theorem wegner_pair_coefficient (d w : ℝ) (hd : 0 < d) (hw : 0 < w) (hne : (d - w) ^ 2 + (d + w) ^ 2 ≠ 0) :
    (d - w - (d + w)) / ((d - w) ^ 2 + (d + w) ^ 2) = (-w) / (d ^ 2 + w ^ 2) := by
  field_simp
  ring

/-- For d ≠ w, the difference of the pair-channel coefficients, (V_F − V_W)/|M|² = w/(d² − w²) + w/(d² + w²), equals 2wd²/(d⁴ − w⁴). -/
theorem pair_coefficient_difference (d w : ℝ) (hd : 0 < d) (hw : 0 < w) (hne : d ^ 2 - w ^ 2 ≠ 0) (hne1 : d ^ 4 - w ^ 4 ≠ 0) :
    w / (d ^ 2 - w ^ 2) + w / (d ^ 2 + w ^ 2) = 2 * w * d ^ 2 / (d ^ 4 - w ^ 4) := by
  field_simp
  ring

/-- In the pair channel, the decay rates (d − w)² of the absorption vertex and (d + w)² of the emission vertex add up to 2(d² + w²). -/
theorem pair_vertex_decay_rate_sum (d w : ℝ) (hd : 0 < d) (hw : 0 < w) :
    (d - w) ^ 2 + (d + w) ^ 2 = 2 * (d ^ 2 + w ^ 2) := by
  ring

/-- For positive energy changes x and y, the difference of the weights f_W(x,y) − f_F(x,y) equals the total energy change x + y times t(x,y). -/
theorem weight_difference_factorization (x y : ℝ) (hx : 0 < x) (hy : 0 < y) :
    (x - y) / (x ^ 2 + y ^ 2) - (1 / x - 1 / y) / 2 = (x + y) * (x ^ 2 - y ^ 2) / (2 * x * y * (x ^ 2 + y ^ 2)) := by
  field_simp
  ring

/-- In the pair channel with d ≠ w, the weight t(d−w, d+w) in the connecting generator equals −wd/(d⁴ − w⁴). -/
theorem connecting_weight_in_pair_channel (d w : ℝ) (hd : 0 < d) (hw : 0 < w)
    (hne : 2 * (d - w) * (d + w) * ((d - w) ^ 2 + (d + w) ^ 2) ≠ 0)
    (hne1 : d ^ 4 - w ^ 4 ≠ 0) :
    ((d - w) ^ 2 - (d + w) ^ 2) / (2 * (d - w) * (d + w) * ((d - w) ^ 2 + (d + w) ^ 2)) = (-w) * d / (d ^ 4 - w ^ 4) := by
  grind

/-- For two vertices with opposite energy changes x > 0 and −x, the Wegner weight f_W(x, −x) equals 1/x. -/
theorem wegner_weight_for_opposite_energy_changes (x : ℝ) (hx : 0 < x) (hne : x ^ 2 + (-x) ^ 2 ≠ 0) :
    (x - (-x)) / (x ^ 2 + (-x) ^ 2) = 1 / x := by
  field_simp
  ring

/-- For two vertices with opposite energy changes x > 0 and −x, the Fröhlich weight f_F(x, −x) equals 1/x. -/
theorem frohlich_weight_for_opposite_energy_changes (x : ℝ) (hx : 0 < x) (hne : -x ≠ 0) :
    (1 / x - 1 / (-x)) / 2 = 1 / x := by
  ring

/-- For scattering that conserves the unperturbed energy (d′ = −d) with d ≠ w, the Wegner coefficient V_W/|M|², the average of f_W(d−w, w−d) and f_W(−d−w, d+w), equals w/(d² − w²). -/
theorem wegner_coefficient_for_energy_conserving_scattering (d w : ℝ) (hd : 0 < d) (hw : 0 < w) (hne : (d - w) ^ 2 + (w - d) ^ 2 ≠ 0)
    (hne1 : ((-d) - w) ^ 2 + (d + w) ^ 2 ≠ 0) (hne2 : d ^ 2 - w ^ 2 ≠ 0) :
    ((d - w - (w - d)) / ((d - w) ^ 2 + (w - d) ^ 2) + ((-d) - w - (d + w)) / (((-d) - w) ^ 2 + (d + w) ^ 2)) / 2 = w / (d ^ 2 - w ^ 2) := by
  field_simp
  ring

end PhononMediatedElectronInteractionFrHlich
